import Mathlib

/-!
# Electron density and Fermi wavelength for a spherical Fermi surface

The conduction electrons of a metal fill a sphere in wavevector space, the Fermi sphere. Its radius is k > 0, the Fermi wavenumber. Each allowed wavevector holds two electrons, one for each spin state, and there are 1/(2π)³ allowed wavevectors per unit volume of the metal and unit volume of wavevector space. The electron density n is the number of conduction electrons per unit volume of the metal. The Fermi wavelength is λ_F = 2π/k. In the theorems, n and λ_F are written out in terms of k.
-/

open Real

namespace ElectronDensityAndFermiWavelengthFor

/-- The density of wavevector states, counted with both spins, times the volume of the Fermi sphere equals k³/(3π²). -/
theorem fermi_sphere_electron_density (k : ℝ) (hk : 0 < k) :
    2 / (2 * π) ^ 3 * 4 * π * k ^ 3 / 3 = k ^ 3 / (3 * π ^ 2) := by
  field_simp
  ring

/-- For the electron density n = k³/(3π²), the quantity 8π/(3n) equals the cube of the Fermi wavelength 2π/k. -/
theorem fermi_wavelength_cubed_from_density (k : ℝ) (hk : 0 < k) :
    8 * π / (3 * (k ^ 3 / (3 * π ^ 2))) = (2 * π / k) ^ 3 := by
  field_simp
  ring

end ElectronDensityAndFermiWavelengthFor
